import Mathlib

/-!
# Landau levels on a surface of constant negative curvature

Spinless electrons of charge −e and effective mass m move on a hyperbolic plane of curvature −1/R² in a uniform normal field B. Energies are in units of E_R = ħ²/(2mR²). The symbol q is the dimensionless field eBR²/ħ, and n is the level index, treated in the theorems as a positive real number.

The following are taken as premises. The Schrödinger equation reduces to a Morse problem with continuum edge q² + 1/4. Level n is bound for q > n + 1/2 and lies (q − n − 1/2)² below this edge. On a flat sheet the same level has energy q(2n + 1), so a lowering by n(n + 1) has relative size n(n + 1)/((2n + 1)q). The theorems prove two algebraic steps based on these expressions.
-/

open Real

namespace LandauLevelsOnASurfaceOf

/-- For positive q and n, the continuum edge q² + 1/4 minus the binding depth (q − n − 1/2)² equals the flat Landau level q(2n + 1) minus n(n + 1). -/
theorem edge_minus_binding_depth_eq_flat_level_minus_curvature_shift (q n : ℝ) (hq : 0 < q) (hn : 0 < n) :
    q ^ 2 + 1 / 4 - (q - n - 1 / 2) ^ 2 = q * (2 * n + 1) - n * (n + 1) := by
  ring

/-- For n > 0, the relative lowering n(n + 1)/((2n + 1)q) of level n, evaluated at the binding threshold q = n + 1/2, equals (1 − 1/(2n + 1)²)/2. -/
theorem relative_curvature_shift_at_threshold (n : ℝ) (hn : 0 < n) :
    n * (n + 1) / ((2 * n + 1) * (n + 1 / 2)) = (1 - 1 / (2 * n + 1) ^ 2) / 2 := by
  field_simp
  ring

end LandauLevelsOnASurfaceOf
